import Mathlib

/-!
# Tapered oxide for a uniform centre-line field in a field-plated mesa

A fully depleted, uniformly doped n-type silicon mesa stands between oxide-filled trenches with metal plates at zero potential. Nothing varies along the third direction, the oxide and its interfaces hold no charge, the plates have no work-function offset, and the end potentials match the solution.

x is the distance from the centre line across the mesa, y the position along it, w the mesa's half-width, r the donor charge density, es and eo the absolute permittivities of silicon and oxide, and g the magnitude of the centre-line field. The centre-line potential is g·y, which sets the origin of y. The potential is g·y − r·x²/(2·es) in the silicon and g·y − r·w²/(2·es) − r·w·(x − w)/eo in the oxide at x > w. tsym is the oxide thickness along x, meaningful where positive, and k a common scale factor.
-/

open Real

namespace TaperedOxideForAUniformCentre

/-- At the sidewall x = w, permittivity times the x-derivative of the potential has the same value for the silicon potential and the oxide potential. -/
theorem normal_displacement_continuous_at_sidewall (y w r es eo g : ℝ) (hy : 0 < y) (hw : 0 < w) (hr : 0 < r) (hes : 0 < es) (heo : 0 < eo)
    (hg : 0 < g) :
    es * deriv (fun x ↦ g * y - r * x ^ 2 / (2 * es)) w = eo * deriv (fun x ↦ g * y - r * w ^ 2 / (2 * es) - r * w * (x - w) / eo) w := by
  have hder1 : HasDerivAt (fun x ↦ g * y - r * x ^ 2 / (2 * es)) _ w :=
    ((((hasDerivAt_id' _).fun_pow 2).const_mul r).div_const (2 * es)).const_sub (g * y)
  have hder2 : HasDerivAt (fun x ↦ g * y - r * w ^ 2 / (2 * es) - r * w * (x - w) / eo) _ w :=
    ((((hasDerivAt_id' _).sub_const w).const_mul (r * w)).div_const eo).const_sub (g * y - r * w ^ 2 / (2 * es))
  rw [hder1.deriv, hder2.deriv]
  field_simp
  ring

/-- If the oxide thickness is tsym = eo·(g·y/(r·w) − w/(2·es)), the oxide potential is zero at x = w + tsym. -/
theorem oxide_potential_zero_at_plate (y w r es eo g tsym : ℝ) (hy : 0 < y) (hw : 0 < w) (hr : 0 < r) (hes : 0 < es)
    (heo : 0 < eo) (hg : 0 < g) (etsym : tsym = eo * (g * y / (r * w) - w / (2 * es))) :
    g * y - r * w ^ 2 / (2 * es) - r * w * (w + tsym - w) / eo = 0 := by
  subst etsym
  field_simp
  ring

/-- The derivative of the oxide thickness eo·(g·y/(r·w) − w/(2·es)) with respect to y is the centre-line field g divided by the normal oxide field r·w/eo. -/
theorem oxide_thickness_slope (y w r es eo g : ℝ) (hy : 0 < y) (hw : 0 < w) (hr : 0 < r) (hes : 0 < es) (heo : 0 < eo)
    (hg : 0 < g) :
    deriv (fun y ↦ eo * (g * y / (r * w) - w / (2 * es))) y = g / (r * w / eo) := by
  have hder : HasDerivAt (fun y ↦ eo * (g * y / (r * w) - w / (2 * es))) _ y :=
    ((((hasDerivAt_id' _).const_mul g).div_const (r * w)).sub_const (w / (2 * es))).const_mul eo
  rw [hder.deriv]
  field_simp

/-- Multiplying the centre-line field g and the donor charge density r by the same factor k leaves the oxide thickness at y unchanged. -/
theorem oxide_thickness_unchanged_by_common_scaling (y w r es eo g k tsym : ℝ) (hy : 0 < y) (hw : 0 < w) (hr : 0 < r) (hes : 0 < es)
    (heo : 0 < eo) (hg : 0 < g) (hk : 0 < k)
    (etsym : tsym = eo * (g * y / (r * w) - w / (2 * es))) :
    eo * (k * g * y / (k * r * w) - w / (2 * es)) = tsym := by
  subst etsym
  field_simp

end TaperedOxideForAUniformCentre
